import Mathlib

/-!
# Diffusivities from the growth of a silicide layer with an inert marker

A silicide with a metal atoms (M) and b Si atoms per formula unit grows as a planar layer of thickness X between pure M and pure Si. G0 is the magnitude of its formation free energy per formula unit, Om the volume per formula unit, th the thermal energy kT, and g = G0/th. At distance w from the M interface, muM and muS are the chemical potentials per atom relative to the pure elements, assumed linear in w. JM and JS are the lattice-frame fluxes, positive toward Si, with constant tracer diffusivities DM and DS, mobilities DM/th and DS/th, and no cross terms. At time u, the silicide thicknesses on the M and Si sides of an inert marker are q1·√u and r1·√u. The products fS = q1(q1 + r1) and fT = r1(q1 + r1) are proportional to DS and DM.
-/

open Real

namespace DiffusivitiesFromTheGrowthOfA

/-- The linear chemical potential profiles of metal and silicon satisfy a·muM + b·muS = −G0 at position w in the layer. -/
theorem linear_potentials_satisfy_formation_energy_constraint (a b G0 X w muM muS : ℝ) (ha : 0 < a) (hb : 0 < b) (hG0 : 0 < G0) (hX : 0 < X)
    (hw : 0 < w) (emuM : muM = (-(G0 / a)) * w / X) (emuS : muS = (-(G0 / b)) * (1 - w / X)) :
    a * muM + b * muS = -G0 := by
  subst emuS emuM
  field_simp
  ring

/-- For the linear potential profile, the silicon flux is −DS·G0/(Om·th·X). It is directed toward the metal and inversely proportional to the layer thickness. -/
theorem silicon_flux_through_layer (b G0 th DS Om X w JS : ℝ) (hb : 0 < b) (hG0 : 0 < G0) (hth : 0 < th) (hDS : 0 < DS)
    (hOm : 0 < Om) (hX : 0 < X) (hw : 0 < w)
    (eJS : JS = (-(b / Om)) * (DS / th) * deriv (fun w ↦ (-(G0 / b)) * (1 - w / X)) w) :
    JS = (-DS) * G0 / (Om * th * X) := by
  subst eJS
  have hder : HasDerivAt (fun w ↦ (-(G0 / b)) * (1 - w / X)) _ w :=
    (((hasDerivAt_id' _).div_const X).const_sub 1).const_mul (-(G0 / b))
  rw [hder.deriv]
  field_simp

/-- For the linear potential profile, the metal flux is DM·G0/(Om·th·X). It is directed toward the silicon and inversely proportional to the layer thickness. -/
theorem metal_flux_through_layer (a G0 th DM Om X w JM : ℝ) (ha : 0 < a) (hG0 : 0 < G0) (hth : 0 < th) (hDM : 0 < DM)
    (hOm : 0 < Om) (hX : 0 < X) (hw : 0 < w)
    (eJM : JM = (-(a / Om)) * (DM / th) * deriv (fun w ↦ (-(G0 / a)) * w / X) w) :
    JM = DM * G0 / (Om * th * X) := by
  subst eJM
  have hder : HasDerivAt (fun w ↦ (-(G0 / a)) * w / X) _ w :=
    ((hasDerivAt_id' _).const_mul (-(G0 / a))).div_const X
  rw [hder.deriv]
  field_simp

/-- The silicide volume formed per area and time by both fluxes together, Om·(JM/a − JS/b), equals G0/(th·X) times DM/a + DS/b. -/
theorem total_growth_rate_from_fluxes (a b G0 th DM DS Om X w JM JS : ℝ) (ha : 0 < a) (hb : 0 < b) (hG0 : 0 < G0)
    (hth : 0 < th) (hDM : 0 < DM) (hDS : 0 < DS) (hOm : 0 < Om) (hX : 0 < X) (hw : 0 < w)
    (eJM : JM = (-(a / Om)) * (DM / th) * deriv (fun w ↦ (-(G0 / a)) * w / X) w)
    (eJS : JS = (-(b / Om)) * (DS / th) * deriv (fun w ↦ (-(G0 / b)) * (1 - w / X)) w) :
    Om * (JM / a - JS / b) = G0 / (th * X) * (DM / a + DS / b) := by
  subst eJS eJM
  have hder1 : HasDerivAt (fun w ↦ (-(G0 / a)) * w / X) _ w :=
    ((hasDerivAt_id' _).const_mul (-(G0 / a))).div_const X
  have hder2 : HasDerivAt (fun w ↦ (-(G0 / b)) * (1 - w / X)) _ w :=
    (((hasDerivAt_id' _).div_const X).const_sub 1).const_mul (-(G0 / b))
  rw [hder1.deriv, hder2.deriv]
  field_simp
  ring

/-- The thickness q1·√u on the metal side of the marker grows at the rate g·DS/(b·X), where DS = b·q1(q1 + r1)/(2g) and X = (q1 + r1)·√u. -/
theorem metal_side_sqrt_growth_satisfies_rate_equation (b u g q1 r1 : ℝ) (hb : 0 < b) (hu : 0 < u) (hg : 0 < g) (hq1 : 0 < q1) (hr1 : 0 < r1) :
    deriv (fun u ↦ q1 * √u) u = g * (b * q1 * (q1 + r1) / (2 * g)) / (b * (q1 + r1) * √u) := by
  have hder : HasDerivAt (fun u ↦ q1 * √u) _ u :=
    ((hasDerivAt_id' _).sqrt (by positivity)).const_mul q1
  rw [hder.deriv]
  field_simp

/-- The thickness r1·√u on the silicon side of the marker grows at the rate g·DM/(a·X), where DM = a·r1(q1 + r1)/(2g) and X = (q1 + r1)·√u. -/
theorem silicon_side_sqrt_growth_satisfies_rate_equation (a u g q1 r1 : ℝ) (ha : 0 < a) (hu : 0 < u) (hg : 0 < g) (hq1 : 0 < q1) (hr1 : 0 < r1) :
    deriv (fun u ↦ r1 * √u) u = g * (a * r1 * (q1 + r1) / (2 * g)) / (a * (q1 + r1) * √u) := by
  have hder : HasDerivAt (fun u ↦ r1 * √u) _ u :=
    ((hasDerivAt_id' _).sqrt (by positivity)).const_mul r1
  rw [hder.deriv]
  field_simp

/-- The root sum of squares of the partial derivatives of fS with respect to q1 and r1, divided by fS, is √((2q1 + r1)² + q1²)/(q1(q1 + r1)). This is the factor that turns equal, independent errors of q1 and r1 into the first-order relative error of fS. -/
theorem relative_error_factor_silicon_diffusivity (q1 r1 fS : ℝ) (hq1 : 0 < q1) (hr1 : 0 < r1) (efS : fS = q1 * (q1 + r1)) :
    √((deriv (fun q1 ↦ q1 * (q1 + r1)) q1) ^ 2 + (deriv (fun r1 ↦ q1 * (q1 + r1)) r1) ^ 2) / fS = √((2 * q1 + r1) ^ 2 + q1 ^ 2) / (q1 * (q1 + r1)) := by
  subst efS
  have hder1 : HasDerivAt (fun q1 ↦ q1 * (q1 + r1)) _ q1 :=
    (hasDerivAt_id' _).fun_mul ((hasDerivAt_id' _).add_const r1)
  have hder2 : HasDerivAt (fun r1 ↦ q1 * (q1 + r1)) _ r1 :=
    ((hasDerivAt_id' _).const_add q1).const_mul q1
  rw [hder1.deriv, hder2.deriv]
  ring

/-- The root sum of squares of the partial derivatives of fT with respect to q1 and r1, divided by fT, is √((q1 + 2r1)² + r1²)/(r1(q1 + r1)). This is the factor that turns equal, independent errors of q1 and r1 into the first-order relative error of fT. -/
theorem relative_error_factor_metal_diffusivity (q1 r1 fT : ℝ) (hq1 : 0 < q1) (hr1 : 0 < r1) (efT : fT = r1 * (q1 + r1)) :
    √((deriv (fun q1 ↦ r1 * (q1 + r1)) q1) ^ 2 + (deriv (fun r1 ↦ r1 * (q1 + r1)) r1) ^ 2) / fT = √((q1 + 2 * r1) ^ 2 + r1 ^ 2) / (r1 * (q1 + r1)) := by
  subst efT
  have hder1 : HasDerivAt (fun q1 ↦ r1 * (q1 + r1)) _ q1 :=
    ((hasDerivAt_id' _).add_const r1).const_mul r1
  have hder2 : HasDerivAt (fun r1 ↦ r1 * (q1 + r1)) _ r1 :=
    (hasDerivAt_id' _).fun_mul ((hasDerivAt_id' _).const_add q1)
  rw [hder1.deriv, hder2.deriv]
  ring

end DiffusivitiesFromTheGrowthOfA
